import Mathlib

/-!
# Flux at the substrate of a drying block copolymer film

A block copolymer film dries on an impermeable substrate, where the solvent flux must vanish. The coordinate z is the polymer volume per unit area between the substrate and a given point; it runs from 0 at the substrate to the dry thickness H at the surface. The solvent content s is solvent volume per polymer volume. By Fick's law, the outward solvent-volume flux relative to the polymer is −Dc·∂s/∂z, where Dc is the constant diffusivity in this coordinate. Jo is the constant outward flux at the surface, st is the solvent content at the surface, and t is time. H, Dc, Jo, st and t are positive. Wrongly assuming that the flux Jo crosses every plane gives the linear profile st + Jo·(H − z)/Dc. The slowest non-uniform mode of a deviation from the quasi-steady drying profile is cos(πz/H)·exp(−π²·Dc·t/H²).
-/

open Real

namespace FluxAtTheSubstrateOfA

/-- For the linear profile st + Jo·(H − z)/Dc, the outward solvent flux −Dc·∂s/∂z at the substrate z = 0 equals the positive surface flux Jo. -/
theorem linear_profile_substrate_flux_eq_surface_flux (H Dc Jo st : ℝ) (hH : 0 < H) (hDc : 0 < Dc) (hJo : 0 < Jo) (hst : 0 < st) :
    (-Dc) * deriv (fun z ↦ st + Jo * (H - z) / Dc) 0 = Jo := by
  have hder : HasDerivAt (fun z ↦ st + Jo * (H - z) / Dc) _ 0 :=
    ((((hasDerivAt_id' _).const_sub H).const_mul Jo).div_const Dc).const_add st
  rw [hder.deriv]
  field_simp

/-- At any time t > 0, the decaying mode cos(πz/H)·exp(−π²·Dc·t/H²) has zero derivative with respect to z at the substrate z = 0. -/
theorem cosine_mode_slope_zero_at_substrate (H Dc t : ℝ) (hH : 0 < H) (hDc : 0 < Dc) (ht : 0 < t) :
    deriv (fun z ↦ cos (π * z / H) * exp ((-π ^ 2) * Dc * t / H ^ 2)) 0 = 0 := by
  have hder : HasDerivAt (fun z ↦ cos (π * z / H) * exp ((-π ^ 2) * Dc * t / H ^ 2)) _ 0 :=
    (((hasDerivAt_id' _).const_mul π).div_const H).cos.mul_const (exp ((-π ^ 2) * Dc * t / H ^ 2))
  rw [hder.deriv]
  norm_num

end FluxAtTheSubstrateOfA
